import Mathlib

/-!
# Polynomial eigenfunctions of the projected two-branch baker map

The two-branch baker map cuts the unit square into two vertical strips of widths p and 1 − p. It stretches each strip to full width, compresses it to a height equal to its original width, and stacks the two images, preserving area. In one step, the marginal density f of the dimensionless horizontal coordinate x changes under the projected Frobenius–Perron operator

(Pf)(x) = p·f(p·x) + (1 − p)·f(p + (1 − p)·x).

This form of P is taken as given. In the theorems, p is the width of the left strip and x is the horizontal coordinate. Both are assumed positive; in the map they are also less than 1. Each theorem is the eigenvalue equation Pφ = Λφ, written out as an algebraic identity for a polynomial φ and its eigenvalue Λ.
-/

open Real

namespace PolynomialEigenfunctionsOfTheProjectedTwo

/-- Applying P to φ₁(x) = x − 1/2 gives φ₁(x) multiplied by the eigenvalue Λ₁ = p² + (1 − p)². -/
theorem linear_eigenfunction_of_projected_baker_operator (p x : ℝ) (hp : 0 < p) (hx : 0 < x) :
    p * (p * x - 1 / 2) + (1 - p) * (p + (1 - p) * x - 1 / 2) = (p ^ 2 + (1 - p) ^ 2) * (x - 1 / 2) := by
  ring

/-- Applying P to φ₂(x) = x² − 2(1 − p)x + (1 − p) − 1/3 gives φ₂(x) multiplied by the eigenvalue Λ₂ = p³ + (1 − p)³. -/
theorem quadratic_eigenfunction_of_projected_baker_operator (p x : ℝ) (hp : 0 < p) (hx : 0 < x) :
    p * ((p * x) ^ 2 - 2 * (1 - p) * p * x + (1 - p) - 1 / 3) + (1 - p) * ((p + (1 - p) * x) ^ 2 - 2 * (1 - p) * (p + (1 - p) * x) + (1 - p) - 1 / 3) = (p ^ 3 + (1 - p) ^ 3) * (x ^ 2 - 2 * (1 - p) * x + (1 - p) - 1 / 3) := by
  ring

end PolynomialEigenfunctionsOfTheProjectedTwo
